import Mathlib

/-!
# Local vertex corrections in the polarizability and the self-energy of the electron gas

A uniform, unpolarized electron gas at zero temperature is treated in the GW scheme with independent-electron Green's functions and a local vertex correction (atomic units, wave number q, imaginary frequency iu). Here v = 4π/q² is the Coulomb interaction, chis the independent-electron density response, and x = −v·chis the screening strength. The constant kernel fk is the density derivative of the exchange-correlation potential, and gs = fk/v. The vertex is Gams = 1/(1−fk·chis). The interaction is v/(1+x) without the vertex (random-phase approximation, RPA), Ws = v/(1−v·chis·Gams) with the vertex in the polarizability only, and Wts = Ws·Gams with it also in the self-energy. Denominators are assumed nonzero. In Lindhard's integral for chis, z = q/(2k_F), nu = u/(q·k_F) and y = t+z, where k_F is the Fermi wave number and k_F·t the electron's wave-vector component along q.
-/

open Real

namespace LocalVertexCorrectionsInThePolarizability

/-- For positive x, v and fk, the screened interaction with the vertex in the polarizability only is Ws = v(1 + gs·x)/(1 + x + gs·x). -/
theorem interaction_with_vertex_in_polarizability (x v fk chis Gams Ws gs : ℝ) (hx : 0 < x) (hv : 0 < v) (hfk : 0 < fk)
    (hne : 1 - fk * chis ≠ 0) (hne1 : 1 - v * chis * Gams ≠ 0) (echis : chis = (-x) / v)
    (eGams : Gams = 1 / (1 - fk * chis)) (eWs : Ws = v / (1 - v * chis * Gams))
    (egs : gs = fk / v) :
    Ws = v * (1 + gs * x) / (1 + x + gs * x) := by
  subst egs eWs eGams echis
  grind

/-- For positive x, v and fk, the effective interaction with the vertex in both the polarizability and the self-energy is Wts = v/(1 + x + gs·x). -/
theorem interaction_with_both_vertices (x v fk chis Gams Ws Wts gs : ℝ) (hx : 0 < x) (hv : 0 < v) (hfk : 0 < fk)
    (hne : 1 - fk * chis ≠ 0) (hne1 : 1 - v * chis * Gams ≠ 0) (echis : chis = (-x) / v)
    (eGams : Gams = 1 / (1 - fk * chis)) (eWs : Ws = v / (1 - v * chis * Gams))
    (eWts : Wts = Ws * Gams) (egs : gs = fk / v) :
    Wts = v / (1 + x + gs * x) := by
  subst egs eWts eWs eGams echis
  grind

/-- For positive x and v, the derivative of the RPA interaction times the vertex with respect to the kernel fk, taken at fk = 0, is −x(1 + x)/(1 + x)². -/
theorem first_order_coefficient_of_self_energy_vertex (x v : ℝ) (hx : 0 < x) (hv : 0 < v) (hne : 1 - 0 * ((-x) / v) ≠ 0) :
    deriv (fun fk ↦ v / (1 + x) * (1 / (1 - fk * ((-x) / v)))) 0 = (-x) * (1 + x) / (1 + x) ^ 2 := by
  have hder : HasDerivAt (fun fk ↦ v / (1 + x) * (1 / (1 - fk * ((-x) / v)))) _ 0 :=
    ((hasDerivAt_const _ 1).fun_div (((hasDerivAt_id' _).mul_const ((-x) / v)).const_sub 1) (by positivity)).const_mul (v / (1 + x))
  rw [hder.deriv]
  grind

/-- For positive x, the quantity x/(1 + x)², which is the net first-order change of the interaction divided by −fk, falls short of 1/4 by (1 − x)²/(4(1 + x)²). -/
theorem quarter_minus_net_change_factor_is_square (x : ℝ) (hx : 0 < x) :
    1 / 4 - x / (1 + x) ^ 2 = (1 - x) ^ 2 / (4 * (1 + x) ^ 2) := by
  field_simp
  ring

/-- For positive x, v and fk, putting the vertex into the self-energy while keeping RPA screening changes the interaction by the first-order value −fk·x/(1 + x) divided by 1 + gs·x. -/
theorem self_energy_vertex_change_at_rpa_screening (x v fk chis Gams gs : ℝ) (hx : 0 < x) (hv : 0 < v) (hfk : 0 < fk)
    (hne : 1 - fk * chis ≠ 0) (echis : chis = (-x) / v) (eGams : Gams = 1 / (1 - fk * chis))
    (egs : gs = fk / v) :
    v / (1 + x) * (Gams - 1) = (-fk) * x / (1 + x) / (1 + gs * x) := by
  subst egs eGams echis
  grind

/-- For positive x, v and fk, the change made by the self-energy vertex with vertex-corrected screening, Wts − Ws, minus the change it makes with RPA screening equals the cross term (Ws − v/(1 + x))(Gams − 1). -/
theorem self_energy_vertex_changes_differ_by_cross_term (x v fk chis Gams Ws Wts : ℝ) (hx : 0 < x) (hv : 0 < v) (hfk : 0 < fk)
    (hne : 1 - fk * chis ≠ 0) (hne1 : 1 - v * chis * Gams ≠ 0) (echis : chis = (-x) / v)
    (eGams : Gams = 1 / (1 - fk * chis)) (eWs : Ws = v / (1 - v * chis * Gams))
    (eWts : Wts = Ws * Gams) :
    Wts - Ws - v / (1 + x) * (Gams - 1) = (Ws - v / (1 + x)) * (Gams - 1) := by
  subst eWts eWs eGams echis
  ring

/-- For positive z and nu, the Lindhard integrand (1 − (y − z)²)·y/(y² + nu²) splits into (1 − z² + nu²)·y/(y² + nu²), the linear part 2z − y, and the term −2z·nu²/(y² + nu²). -/
theorem lindhard_integrand_polynomial_division (z nu y : ℝ) (hz : 0 < z) (hnu : 0 < nu) (hne : y ^ 2 + nu ^ 2 ≠ 0) :
    (1 - (y - z) ^ 2) * y / (y ^ 2 + nu ^ 2) = (1 - z ^ 2 + nu ^ 2) * y / (y ^ 2 + nu ^ 2) + 2 * z - y - 2 * z * nu ^ 2 / (y ^ 2 + nu ^ 2) := by
  field_simp
  ring

end LocalVertexCorrectionsInThePolarizability
